import Mathlib

/-!
# Energy and variance of the screened product function for two-electron ions

Two electrons, at distances ra ≥ rb from a fixed point nucleus of charge Z and rc apart, have the non-relativistic Hamiltonian H = T+V (kinetic plus Coulomb energy, atomic units). The trial function is Ψ = (z³/π)·exp(−z(ra+rb)), with z > 0. The size s = ra+rb and the shape variables x = rc/s, y = (ra−rb)/s have probability densities ps (size) and qs (shape) under Ψ². The local energy HΨ/Ψ is −z²+Q/s, where Q = (z−Z)·Ash+1/x and Ash = 4/(1−y²). EV and Var are the closed forms of its mean (the variational energy) and its variance. Further, bb = Z−1/8, and Pz is the quadratic factor in dVar/dz = 2z·Pz. The averages ⟨…⟩ over Ψ², and the variances and covariance of T and V, are taken as given; the theorems verify the algebra and one derivative.
-/

open Real

namespace EnergyAndVarianceOfTheScreened

/-- The doubled volume weight 16π²·ra·rb·rc, times the Jacobian s²/2 and Ψ², equals the product of the size density ps = (2z)⁶s⁵·exp(−2zs)/120 and the shape density qs = 15x(1−y²)/4. -/
theorem probability_element_factors_into_size_and_shape (z s x y ps qs ra rb rc : ℝ) (hz : 0 < z) (hs : 0 < s) (hx : 0 < x) (hy : 0 < y)
    (eps : ps = (2 * z) ^ 6 * s ^ 5 * exp ((-2) * z * s) / 120)
    (eqs : qs = 15 * x * (1 - y ^ 2) / 4) (era : ra = s * (1 + y) / 2)
    (erb : rb = s * (1 - y) / 2) (erc : rc = s * x) :
    16 * π ^ 2 * ra * rb * rc * (s ^ 2 / 2) * (z ^ 3 / π) ^ 2 * exp ((-2) * z * s) = ps * qs := by
  subst erc erb era eqs eps
  field_simp
  ring

/-- The sum 1/ra + 1/rb of the inverse electron–nucleus distances equals the shape factor Ash = 4/(1−y²) divided by the size s. -/
theorem inverse_distance_sum_eq_shape_factor_over_size (s y Ash ra rb : ℝ) (hs : 0 < s) (hy : 0 < y) (hne : 1 - y ^ 2 ≠ 0) (hne1 : rb ≠ 0)
    (eAsh : Ash = 4 / (1 - y ^ 2)) (era : ra = s * (1 + y) / 2) (erb : rb = s * (1 - y) / 2) :
    1 / ra + 1 / rb = Ash / s := by
  subst erb era eAsh
  grind

/-- With the given averages ⟨1/s⟩ = 2z/5 and ⟨Q⟩ = 5(z−Z) + 25/16, the mean local energy −z² + ⟨1/s⟩⟨Q⟩ equals EV = z² − 2Zz + 5z/8. -/
theorem energy_from_size_and_shape_averages (z Z EV : ℝ) (hz : 0 < z) (hZ : 0 < Z) (eEV : EV = z ^ 2 - 2 * Z * z + 5 * z / 8) :
    (-z ^ 2) + 2 * z / 5 * (5 * (z - Z) + 25 / 16) = EV := by
  subst eEV
  ring

/-- With the given averages ⟨1/s²⟩ = z²/5, ⟨Q²⟩ = 30(z−Z)² + 15(z−Z) + 10/3, ⟨1/s⟩ = 2z/5 and ⟨Q⟩ = 5(z−Z) + 25/16, the difference ⟨1/s²⟩⟨Q²⟩ − (⟨1/s⟩⟨Q⟩)² equals Var = z²[2(z−Z)² + (z−Z)/2 + 53/192]. -/
theorem variance_from_size_and_shape_averages (z Z Var : ℝ) (hz : 0 < z) (hZ : 0 < Z)
    (eVar : Var = z ^ 2 * (2 * (z - Z) ^ 2 + (z - Z) / 2 + 53 / 192)) :
    z ^ 2 / 5 * (30 * (z - Z) ^ 2 + 15 * (z - Z) + 10 / 3) - (2 * z / 5 * (5 * (z - Z) + 25 / 16)) ^ 2 = Var := by
  subst eVar
  ring

/-- The given kinetic variance 2z⁴, twice the kinetic–potential covariance −2Zz³ + z³/4, and the potential variance z²(2Z² − Z/2 + 53/192) add up to Var. -/
theorem variance_from_kinetic_potential_and_cross_terms (z Z Var : ℝ) (hz : 0 < z) (hZ : 0 < Z)
    (eVar : Var = z ^ 2 * (2 * (z - Z) ^ 2 + (z - Z) / 2 + 53 / 192)) :
    2 * z ^ 4 + 2 * ((-2) * Z * z ^ 3 + z ^ 3 / 4) + z ^ 2 * (2 * Z ^ 2 - Z / 2 + 53 / 192) = Var := by
  subst eVar
  ring

/-- The variational energy equals (z − zE)² − zE², where zE = Z − 5/16 is the screened nuclear charge. -/
theorem energy_completed_square (z Z EV : ℝ) (hz : 0 < z) (hZ : 0 < Z) (eEV : EV = z ^ 2 - 2 * Z * z + 5 * z / 8) :
    EV = (z - (Z - 5 / 16)) ^ 2 - (Z - 5 / 16) ^ 2 := by
  subst eEV
  ring

/-- The variance equals z²[2(z−bb)² + 47/192], with bb = Z − 1/8. -/
theorem variance_completed_square (z Z Var bb : ℝ) (hz : 0 < z) (hZ : 0 < Z)
    (eVar : Var = z ^ 2 * (2 * (z - Z) ^ 2 + (z - Z) / 2 + 53 / 192)) (ebb : bb = Z - 1 / 8) :
    Var = z ^ 2 * (2 * (z - bb) ^ 2 + 47 / 192) := by
  subst ebb eVar
  ring

/-- At fixed Z, the derivative of the variance with respect to the exponent z is 2z·Pz, where Pz = 4z² − 6·bb·z + 2·bb² + 47/192. -/
theorem variance_derivative_in_exponent (z Z bb Pz : ℝ) (hz : 0 < z) (hZ : 0 < Z) (ebb : bb = Z - 1 / 8)
    (ePz : Pz = 4 * z ^ 2 - 6 * bb * z + 2 * bb ^ 2 + 47 / 192) :
    deriv (fun z ↦ z ^ 2 * (2 * (z - Z) ^ 2 + (z - Z) / 2 + 53 / 192)) z = 2 * z * Pz := by
  subst ePz ebb
  have hder : HasDerivAt (fun z ↦ z ^ 2 * (2 * (z - Z) ^ 2 + (z - Z) / 2 + 53 / 192)) _ z :=
    ((hasDerivAt_id' _).fun_pow 2).fun_mul ((((((hasDerivAt_id' _).sub_const Z).fun_pow 2).const_mul 2).fun_add (((hasDerivAt_id' _).sub_const Z).div_const 2)).add_const (53 / 192))
  rw [hder.deriv]
  ring

/-- At z = Z − 5/16, where the energy expression is least, the variance expression equals (121/384)(Z − 5/16)². -/
theorem variance_at_energy_minimum (Z : ℝ) (hZ : 0 < Z) :
    (Z - 5 / 16) ^ 2 * (2 * (Z - 5 / 16 - Z) ^ 2 + (Z - 5 / 16 - Z) / 2 + 53 / 192) = 121 * (Z - 5 / 16) ^ 2 / 384 := by
  ring

/-- At z = Z − 5/16, the factor Pz in the derivative of the variance equals 121/384 − (3/8)(Z − 5/16). -/
theorem variance_slope_factor_at_energy_minimum (Z : ℝ) (hZ : 0 < Z) :
    4 * (Z - 5 / 16) ^ 2 - 6 * (Z - 1 / 8) * (Z - 5 / 16) + 2 * (Z - 1 / 8) ^ 2 + 47 / 192 = 121 / 384 - 3 * (Z - 5 / 16) / 8 := by
  ring

/-- For the hydride ion H⁻ (Z = 1), the factor Pz in the derivative of the variance equals 4(z − 21/32)² + 41/768, a square plus a positive constant. -/
theorem hydride_variance_slope_factor_completed_square (z : ℝ) (hz : 0 < z) :
    4 * z ^ 2 - 6 * (1 - 1 / 8) * z + 2 * (1 - 1 / 8) ^ 2 + 47 / 192 = 4 * (z - 21 / 32) ^ 2 + 41 / 768 := by
  ring

end EnergyAndVarianceOfTheScreened
